import Mathlib

/-!
# Gap, closing time and seam length of a conformally plated trench

Copper is plated into a long trench with vertical walls, a flat floor and sharp corners, of initial width xw and initial depth xh > xw/2. Every exposed point of the surface advances along its normal at the constant speed xv until two fronts meet. The clock time is xt. If growth starts at time zero, then until closure the gap between the walls is xw − 2·xv·xt, and the depth of the floor below the original top of the trench, which is also the height of the straight walls, is xh − xv·xt. The walls meet in a central seam whose length below the original top is xh − xw/2. If the start is delayed until clock time xd, the growth time is xt − xd. All these quantities are positive. The theorems are algebra and calculus steps on these expressions.
-/

open Real

namespace GapClosingTimeAndSeamLength

/-- The gap xw − 2·xv·xt is zero at the closing time xt = xw/(2·xv). -/
theorem gap_vanishes_at_closing_time (xw xv : ℝ) (hxw : 0 < xw) (hxv : 0 < xv) :
    xw - 2 * xv * (xw / (2 * xv)) = 0 := by
  field_simp
  ring

/-- The open cross-sectional area, gap times floor depth, decreases with time xt at a rate equal to the growth speed times the combined length of the two straight walls and the floor. -/
theorem open_area_shrinks_at_speed_times_wall_and_floor_length (xw xh xv xt : ℝ) (hxw : 0 < xw) (hxh : 0 < xh) (hxv : 0 < xv) (hxt : 0 < xt) :
    -deriv (fun xt ↦ (xw - 2 * xv * xt) * (xh - xv * xt)) xt = xv * (2 * (xh - xv * xt) + (xw - 2 * xv * xt)) := by
  have hder : HasDerivAt (fun xt ↦ (xw - 2 * xv * xt) * (xh - xv * xt)) _ xt :=
    (((hasDerivAt_id' _).const_mul (2 * xv)).const_sub xw).fun_mul (((hasDerivAt_id' _).const_mul xv).const_sub xh)
  rw [hder.deriv]
  ring

/-- The floor depth minus half the gap equals the seam length xh − xw/2, independently of time and growth speed. -/
theorem floor_depth_minus_half_gap_eq_seam_length (xw xh xv xt : ℝ) (hxw : 0 < xw) (hxh : 0 < xh) (hxv : 0 < xv) (hxt : 0 < xt) :
    xh - xv * xt - (xw - 2 * xv * xt) / 2 = xh - xw / 2 := by
  ring

/-- When growth starts at time xd, the expression for the gap equals that for a trench of apparent width xw + 2·xv·xd plated from time zero. -/
theorem delayed_start_gap_eq_gap_of_wider_trench (xw xv xt xd : ℝ) (hxw : 0 < xw) (hxv : 0 < xv) (hxt : 0 < xt) (hxd : 0 < xd) :
    xw - 2 * xv * (xt - xd) = xw + 2 * xv * xd - 2 * xv * xt := by
  ring

/-- The closing time computed from the apparent width xw + 2·xv·xd equals the delay xd plus the growth time xw/(2·xv) needed to close the actual trench. -/
theorem apparent_closing_time_eq_delay_plus_closing_time (xw xv xd : ℝ) (hxw : 0 < xw) (hxv : 0 < xv) (hxd : 0 < xd) :
    (xw + 2 * xv * xd) / (2 * xv) = xd + xw / (2 * xv) := by
  field_simp
  ring

end GapClosingTimeAndSeamLength
